import Mathlib

/-!
# Heisenberg dimer at zero field: concurrence and susceptibility

Two spins 1/2 with Hamiltonian H = J S₁·S₂ + gμ_B B S_z, where J > 0 and S_z = S₁z + S₂z, are in the Gibbs state at temperature T. Put x = J/kT and b = gμ_B B/kT, with k Boltzmann's constant. Wootters' formula gives the concurrence as max(0, (eˣ − 3)/(eˣ + 1 + 2 cosh b)). The symbol Cz denotes (eˣ − 3)/(eˣ + 3), which can be negative; the zero-field concurrence is max(0, Cz). The symbol ratio denotes χ/χ_Curie = 4/(eˣ + 3), where χ = ∂m/∂B at B = 0 is the susceptibility, m = −gμ_B⟨S_z⟩ is the magnetic moment per dimer, and χ_Curie = (gμ_B)²/(2kT) is the value for two uncoupled spins. The formulas for the concurrence and the susceptibility are taken as premises; the theorems are algebraic relations between these expressions.
-/

open Real

namespace HeisenbergDimerAtZeroFieldConcurrence

/-- At zero field, b = 0, the expression (eˣ − 3)/(eˣ + 1 + 2 cosh b) in the concurrence formula equals Cz = (eˣ − 3)/(eˣ + 3). -/
theorem concurrence_expression_at_zero_field (x Cz : ℝ) (hx : 0 < x) (eCz : Cz = (exp x - 3) / (exp x + 3)) :
    (exp x - 3) / (exp x + 1 + 2 * cosh 0) = Cz := by
  subst eCz
  simp
  ring

/-- The expression Cz, whose positive part is the zero-field concurrence, equals 1 − (3/2) χ/χ_Curie. -/
theorem zero_field_concurrence_expression_from_susceptibility (x Cz ratio : ℝ) (hx : 0 < x) (eCz : Cz = (exp x - 3) / (exp x + 3))
    (eratio : ratio = 4 / (exp x + 3)) :
    Cz = 1 - 3 * ratio / 2 := by
  subst eratio eCz
  field_simp
  ring

end HeisenbergDimerAtZeroFieldConcurrence
